import Mathlib

/-!
# Force and net energy per cycle in a gap-closing comb harvester

Each moving finger of a comb sits between two fixed fingers at a common potential, with uniform fields in vacuum gaps. The rest gap is d, the displacement from the centre x, the total facing area on one side ar, the vacuum permittivity ep, and the voltage between the fingers V.

In a harvesting cycle, the comb is charged at its maximum capacitance C2, moves to its minimum capacitance C1 at constant voltage or constant charge, is discharged, and returns uncharged. Charging and discharging happen at rest. In the energies, V is the highest voltage of the cycle, and Cp is a fixed, lossless capacitance in parallel with the comb. Net energy is energy recovered minus energy invested; transfers are lossless except where a resistor is named.
-/

open Real

namespace ForceAndNetEnergyPerCycle

/-- The difference between the attractive forces across the gaps d − x and d + x equals 2·ep·ar·V²·d·x/(d² − x²)². -/
theorem net_force_from_two_gaps (V x d ar ep : ℝ) (hV : 0 < V) (hx : 0 < x) (hd : 0 < d) (har : 0 < ar) (hep : 0 < ep)
    (hne : (d - x) ^ 2 ≠ 0) (hne1 : (d ^ 2 - x ^ 2) ^ 2 ≠ 0) :
    ep * ar * V ^ 2 / 2 * (1 / (d - x) ^ 2 - 1 / (d + x) ^ 2) = 2 * ep * ar * V ^ 2 * d * x / (d ^ 2 - x ^ 2) ^ 2 := by
  grind

/-- Subtracting the loss C2·V²/2 of charging through a resistor from the ideal net energy of the constant-voltage cycle, V²·(C2 − C1)/2, leaves −C1·V²/2. -/
theorem constant_voltage_net_energy_with_resistor_loss (V C1 C2 : ℝ) (hV : 0 < V) (hC1 : 0 < C1) (hC2 : 0 < C2) :
    V ^ 2 * (C2 - C1) / 2 - C2 * V ^ 2 / 2 = (-C1) * V ^ 2 / 2 := by
  ring

/-- With the parallel capacitance Cp and the same highest voltage V in both cycles, the net energy at constant voltage divided by that at constant charge is (C2 + Cp)/(C1 + Cp). -/
theorem cycle_energy_ratio_with_parallel_capacitance (V C1 C2 Cp : ℝ) (hV : 0 < V) (hC1 : 0 < C1) (hC2 : 0 < C2) (hCp : 0 < Cp)
    (hne : V ^ 2 * (C1 + Cp) * (1 - (C1 + Cp) / (C2 + Cp)) / 2 ≠ 0) :
    V ^ 2 * (C2 - C1) / 2 / (V ^ 2 * (C1 + Cp) * (1 - (C1 + Cp) / (C2 + Cp)) / 2) = (C2 + Cp) / (C1 + Cp) := by
  grind

end ForceAndNetEnergyPerCycle
